import Mathlib

/-!
# Sound modes and heat conduction in a single file of molecules

Methane molecules move in single file through a smooth narrow channel. The wall takes up no momentum along the channel, each molecule counts as a structureless centre of mass, and mass, momentum and energy are conserved. rs is the mean line mass density, ss the adiabatic sound speed, v the velocity, dp the pressure deviation and th the temperature times Boltzmann's constant. The sound amplitudes are (v ± dp/(rs·ss))/2, each with equal-time weight th/(2·rs). On a ring of sites, w1 to w4 are values of one sound amplitude and n1 to n4 the advective terms there, multiplied by the site spacing. For a sine profile, x is the position and a the spacing. d is the spatial dimension, 1 for the file; fluctuations of wavevector k decay at a rate scaling as k^z, with z = 1 + d/2.
-/

open Real

namespace SoundModesAndHeatConductionIn

/-- The product of pressure deviation and velocity equals the density times the sound speed times the difference of the squared sound amplitudes. -/
theorem pressure_velocity_product_eq_sound_amplitude_squares (rs ss v dp : ℝ) (hrs : 0 < rs) (hss : 0 < ss) :
    dp * v = rs * ss * (((v + dp / (rs * ss)) / 2) ^ 2 - ((v - dp / (rs * ss)) / 2) ^ 2) := by
  field_simp
  ring

/-- For a sine profile, the derivative of the lattice advective expression with respect to the site spacing, at zero spacing, is the profile times its slope. -/
theorem lattice_advection_of_sine_first_order_in_spacing (x : ℝ) :
    deriv (fun a ↦ ((sin (x + a)) ^ 2 + sin x * sin (x + a) - sin x * sin (x - a) - (sin (x - a)) ^ 2) / 6) 0 = sin x * cos x := by
  have hder : HasDerivAt (fun a ↦ ((sin (x + a)) ^ 2 + sin x * sin (x + a) - sin x * sin (x - a) - (sin (x - a)) ^ 2) / 6) _ 0 :=
    ((((((hasDerivAt_id' _).const_add x).sin.fun_pow 2).fun_add (((hasDerivAt_id' _).const_add x).sin.const_mul (sin x))).fun_sub (((hasDerivAt_id' _).const_sub x).sin.const_mul (sin x))).fun_sub (((hasDerivAt_id' _).const_sub x).sin.fun_pow 2)).div_const 6
  rw [hder.deriv]
  ring

/-- On a ring of four sites, the products of the amplitude and the advective term at each site sum to zero. -/
theorem four_site_advection_weighted_sum_zero (w1 w2 w3 w4 n1 n2 n3 n4 : ℝ) (en1 : n1 = (w2 ^ 2 + w1 * w2 - w1 * w4 - w4 ^ 2) / 6)
    (en2 : n2 = (w3 ^ 2 + w2 * w3 - w2 * w1 - w1 ^ 2) / 6)
    (en3 : n3 = (w4 ^ 2 + w3 * w4 - w3 * w2 - w2 ^ 2) / 6)
    (en4 : n4 = (w1 ^ 2 + w4 * w1 - w4 * w3 - w3 ^ 2) / 6) :
    w1 * n1 + w2 * n2 + w3 * n3 + w4 * n4 = 0 := by
  subst en4 en3 en2 en1
  ring

/-- With z = 1 + d/2, the power 2 + d − z of the wavevector on the memory side of the scaled equation equals the power z on the other side. -/
theorem memory_equation_wavevector_powers_match (d : ℝ) (hd : 0 < d) :
    2 + d - (1 + d / 2) = 1 + d / 2 := by
  ring

/-- With the equal-time weight th/(2·rs), the prefactors of the two sound directions, each 2·rs²·ss² times the squared weight, add up to (ss·th)². -/
theorem heat_current_correlation_prefactor (rs ss th : ℝ) (hrs : 0 < rs) (hss : 0 < ss) (hth : 0 < th) :
    2 * 2 * rs ^ 2 * ss ^ 2 * (th / (2 * rs)) ^ 2 = (ss * th) ^ 2 := by
  field_simp

/-- With z = 1 + d/2, the exponent 1 − d/z of the length in the conductivity equals (2 − d)/(2 + d). -/
theorem conductivity_length_exponent (d : ℝ) (hd : 0 < d) :
    1 - d / (1 + d / 2) = (2 - d) / (2 + d) := by
  field_simp
  ring

end SoundModesAndHeatConductionIn
